import Mathlib

/-!
# Excess noise from one-sided cross-talk in a row of avalanche diodes

In a row of silicon avalanche diodes, each avalanche triggers one in the right-hand neighbour with probability p < 1, independently of all others. The last diode of a finite row triggers none. Primaries, the avalanches not triggered by another, are Poisson distributed in number and always meet ready diodes; there is no afterpulsing. A cluster is a primary with all its descendants, and every avalanche counts as one.

For an endless row, m1 is the mean cluster size, and z is the variable of the generating function (1 − p)z/(1 − pz), in which the coefficient of zⁿ is the probability of cluster size n. For a finite row whose primaries start in any diode with equal probability, u is 1/M, with M the number of diodes. The excess noise factor is the relative variance of the count divided by that of the number of primaries.
-/

open Real

namespace ExcessNoiseFromOneSidedCross

/-- For the endless row, the derivative of the generating function of the cluster size with respect to z, taken at z = 1, equals the mean cluster size 1/(1 − p). -/
theorem deriv_cluster_generating_function_at_one_eq_mean (p m1 : ℝ) (hp : 0 < p) (hne : 1 - p ≠ 0) (hne1 : 1 - p * 1 ≠ 0) (em1 : m1 = 1 / (1 - p)) :
    deriv (fun z ↦ (1 - p) * z / (1 - p * z)) 1 = m1 := by
  subst em1
  have hder : HasDerivAt (fun z ↦ (1 - p) * z / (1 - p * z)) _ 1 :=
    ((hasDerivAt_id' _).const_mul (1 - p)).fun_div (((hasDerivAt_id' _).const_mul p).const_sub 1) (by positivity)
  rw [hder.deriv]
  field_simp
  ring

/-- The excess noise factor of the evenly lit row, written without its terms in p^M, has the derivative −p with respect to the inverse number of diodes u at u = 0. -/
theorem deriv_excess_noise_factor_in_inverse_row_length (p : ℝ) (hp : 0 < p) (hne : (1 - p * 0 / (1 - p)) ^ 2 ≠ 0) (hne1 : 1 - p ≠ 0) :
    deriv (fun u ↦ (1 + p - p * (3 + p) * u / (1 - p)) / (1 - p * u / (1 - p)) ^ 2) 0 = -p := by
  have hder : HasDerivAt (fun u ↦ (1 + p - p * (3 + p) * u / (1 - p)) / (1 - p * u / (1 - p)) ^ 2) _ 0 :=
    ((((hasDerivAt_id' _).const_mul (p * (3 + p))).div_const (1 - p)).const_sub (1 + p)).fun_div (((((hasDerivAt_id' _).const_mul p).div_const (1 - p)).const_sub 1).fun_pow 2) (by positivity)
  rw [hder.deriv]
  grind

end ExcessNoiseFromOneSidedCross
